import Mathlib

/-!
# Diffusion dark current of a silicon pixel: edge gradient and activation energy

In a silicon pixel held in the dark, electrons diffuse from field-free, p-type neutral material into the depletion region, which removes every electron that reaches its edge. The neutral material is thick compared with the electron diffusion length L. The distance from the depletion edge into it is x, and n0 is the equilibrium electron density there.

The semiconductor is nondegenerate, with parabolic bands and temperature-independent masses. At temperature T its gap is G − ag·T, so G is the gap extrapolated linearly to T = 0 and ag is the decrease of the gap per unit temperature. The Boltzmann constant is kb. With doping, lifetime and diffusion coefficient independent of temperature, the diffusion current J is proportional to the squared intrinsic density, and thus to T³ exp(−(G − ag·T)/(kb·T)). Its apparent activation energy is kb·T² d(ln J)/dT.
-/

open Real

namespace DiffusionDarkCurrentOfASilicon

/-- The electron density profile n0·(1 − exp(−x/L)) has the gradient n0/L at the depletion edge, x = 0. -/
theorem electron_density_gradient_at_depletion_edge (L n0 : ℝ) (hL : 0 < L) (hn0 : 0 < n0) :
    deriv (fun x ↦ n0 * (1 - exp ((-x) / L))) 0 = n0 / L := by
  have hder : HasDerivAt (fun x ↦ n0 * (1 - exp ((-x) / L))) _ 0 :=
    (((hasDerivAt_id' _).fun_neg.div_const L).exp.const_sub 1).const_mul n0
  rw [hder.deriv]
  simp
  ring

/-- A dark current proportional to T³ exp(−(G − ag·T)/(kb·T)) has the apparent activation energy G + 3·kb·T. -/
theorem diffusion_current_activation_energy (T G kb ag : ℝ) (hT : 0 < T) (hG : 0 < G) (hkb : 0 < kb) (hag : 0 < ag) :
    kb * T ^ 2 * deriv (fun T ↦ log (T ^ 3 * exp ((-(G - ag * T)) / (kb * T)))) T = G + 3 * kb * T := by
  have hder : HasDerivAt (fun T ↦ log (T ^ 3 * exp ((-(G - ag * T)) / (kb * T)))) _ T :=
    (((hasDerivAt_id' _).fun_pow 3).fun_mul ((((hasDerivAt_id' _).const_mul ag).const_sub G).fun_neg.fun_div ((hasDerivAt_id' _).const_mul kb) (by positivity)).exp).log (by positivity)
  rw [hder.deriv]
  field_simp
  ring

end DiffusionDarkCurrentOfASilicon
